import Mathlib

/-!
# Band energies of a high-spin d⁷ ion in an octahedral field

A high-spin d⁷ ion, such as Co²⁺ in MgO, sits in a static octahedral field without spin–orbit coupling. Energies are wavenumbers, with zero at the free-ion ⁴F term. Here d is the field parameter Dq, one tenth of the t₂–e orbital gap, and b is the Racah parameter B, with ⁴P lying 15B above ⁴F; both are positive.

The term energies are taken as premises: ⁴T₂ lies at 2Dq, ⁴A₂ at 12Dq, the ground term ⁴T₁ at Elo = 15B/2 − 3Dq − R/2, and ⁴T₁(P) at Ehi = 15B/2 − 3Dq + R/2. Their separation R = √(225B² + 180B·Dq + 100Dq²) is written Rs. The bands ν₁, ν₂, ν₃ lead from the ground term to ⁴T₂, ⁴A₂ and ⁴T₁(P), so ν₃ = R. The symbol n1 is the expression 5Dq − 15B/2 + R/2 for ν₁.
-/

open Real

namespace BandEnergiesOfAHighSpin

/-- The gap from the ground term ⁴T₁ to ⁴T₂ is ν₁ = 5Dq − 15B/2 + R/2. -/
theorem first_band_energy (d b Rs Elo n1 : ℝ) (hd : 0 < d) (hb : 0 < b)
    (eRs : Rs = √(225 * b ^ 2 + 180 * b * d + 100 * d ^ 2))
    (eElo : Elo = 15 * b / 2 - 3 * d - Rs / 2) (en1 : n1 = 5 * d - 15 * b / 2 + Rs / 2) :
    2 * d - Elo = n1 := by
  subst en1 eElo eRs
  ring

/-- The gap from the ground term ⁴T₁ to ⁴A₂ is ν₂ = ν₁ + 10Dq. -/
theorem second_band_eq_first_band_add_ten_dq (d b Rs Elo n1 : ℝ) (hd : 0 < d) (hb : 0 < b)
    (eRs : Rs = √(225 * b ^ 2 + 180 * b * d + 100 * d ^ 2))
    (eElo : Elo = 15 * b / 2 - 3 * d - Rs / 2) (en1 : n1 = 5 * d - 15 * b / 2 + Rs / 2) :
    12 * d - Elo = n1 + 10 * d := by
  subst en1 eElo eRs
  ring

/-- The three band energies, each taken as a gap from the ground term, satisfy ν₂ + ν₃ − 3ν₁ = 15B. -/
theorem racah_b_from_three_bands (d b Rs Ehi Elo : ℝ) (hd : 0 < d) (hb : 0 < b)
    (eRs : Rs = √(225 * b ^ 2 + 180 * b * d + 100 * d ^ 2))
    (eEhi : Ehi = 15 * b / 2 - 3 * d + Rs / 2) (eElo : Elo = 15 * b / 2 - 3 * d - Rs / 2) :
    12 * d - Elo + (Ehi - Elo) - 3 * (2 * d - Elo) = 15 * b := by
  subst eElo eEhi eRs
  ring

/-- Twice the first band energy minus the separation of the two ⁴T₁ terms is 2ν₁ − R = 10Dq − 15B. -/
theorem twice_first_band_sub_t1_separation (d b Rs n1 : ℝ) (hd : 0 < d) (hb : 0 < b)
    (eRs : Rs = √(225 * b ^ 2 + 180 * b * d + 100 * d ^ 2))
    (en1 : n1 = 5 * d - 15 * b / 2 + Rs / 2) :
    2 * n1 - Rs = 10 * d - 15 * b := by
  subst en1 eRs
  ring

/-- With s = 10Dq − 15B, the separation R of the two ⁴T₁ terms satisfies 5R² − s² = (40Dq − 2s)². -/
theorem quadratic_relation_for_dq (d b Rs : ℝ) (hd : 0 < d) (hb : 0 < b)
    (eRs : Rs = √(225 * b ^ 2 + 180 * b * d + 100 * d ^ 2)) :
    5 * Rs ^ 2 - (10 * d - 15 * b) ^ 2 = (40 * d - 2 * (10 * d - 15 * b)) ^ 2 := by
  subst eRs
  rw [Real.sq_sqrt (by positivity)]
  ring

/-- The squared separation of the two ⁴T₁ terms is R² = (15B + 6Dq)² + 64Dq². -/
theorem t1_separation_sq_eq_sum_of_squares (d b Rs : ℝ) (hd : 0 < d) (hb : 0 < b)
    (eRs : Rs = √(225 * b ^ 2 + 180 * b * d + 100 * d ^ 2)) :
    Rs ^ 2 = (15 * b + 6 * d) ^ 2 + 64 * d ^ 2 := by
  subst eRs
  rw [Real.sq_sqrt (by positivity)]
  ring

/-- The squared separation of the two ⁴T₁ terms is R² = (15B + 10Dq)² − 120B·Dq. -/
theorem t1_separation_sq_eq_square_sub_cross_term (d b Rs : ℝ) (hd : 0 < d) (hb : 0 < b)
    (eRs : Rs = √(225 * b ^ 2 + 180 * b * d + 100 * d ^ 2)) :
    Rs ^ 2 = (15 * b + 10 * d) ^ 2 - 120 * b * d := by
  subst eRs
  rw [Real.sq_sqrt (by positivity)]
  ring

/-- The first band energy is ν₁ = 10Dq − 3B + δ, where δ = (R − 10Dq − 9B)/2. -/
theorem first_band_eq_ten_dq_with_corrections (d b Rs n1 : ℝ) (hd : 0 < d) (hb : 0 < b)
    (eRs : Rs = √(225 * b ^ 2 + 180 * b * d + 100 * d ^ 2))
    (en1 : n1 = 5 * d - 15 * b / 2 + Rs / 2) :
    n1 = 10 * d - 3 * b + (Rs - 10 * d - 9 * b) / 2 := by
  subst en1 eRs
  ring

end BandEnergiesOfAHighSpin
